import Mathlib

/-!
# Sub-Nernstian pH response of an oxide particle

An oxide particle in a 1:1 electrolyte of fixed ionic strength carries surface charge from protons alone, in equilibrium with the bath. Surface pH follows from the Boltzmann factor. A charge-free Stern layer, thin compared with the particle radius, lies in series with the diffuse layer, whose response is linearised at zero potential.

q1 is the elementary charge, t1 the thermal energy kT, and b1 the buffer capacity (protons released per area per unit of surface pH). C1 is the differential double-layer capacitance per area, but in stern_diffuse_capacitance_deriv_at_zero_screening it is the Stern capacitance per area. sf is −dψ₀/dpH, with ψ₀ the surface potential, and af is sf divided by the Nernst slope log 10 · t1/q1. e1 is the permittivity, n1 the number density of each ion species, f the electric potential, a1 the particle radius, and k1 the inverse screening length.
-/

open Real

namespace SubNernstianPhResponseOfAn

/-- The local scaling exponent of the pH response with respect to thermal energy, at fixed buffer capacity and double-layer capacitance, equals the response as a fraction of the Nernst slope. -/
theorem ph_response_thermal_energy_exponent (C1 q1 t1 b1 af sf : ℝ) (hC1 : 0 < C1) (hq1 : 0 < q1) (ht1 : 0 < t1) (hb1 : 0 < b1)
    (hne : 1 + log 10 * t1 * C1 / (q1 ^ 2 * b1) ≠ 0) (hne1 : sf ≠ 0)
    (eaf : af = 1 / (1 + log 10 * t1 * C1 / (q1 ^ 2 * b1)))
    (esf : sf = log 10 * t1 / q1 / (1 + log 10 * t1 * C1 / (q1 ^ 2 * b1))) :
    t1 * deriv (fun t1 ↦ log 10 * t1 / q1 / (1 + log 10 * t1 * C1 / (q1 ^ 2 * b1))) t1 / sf = af := by
  subst esf eaf
  have hder : HasDerivAt (fun t1 ↦ log 10 * t1 / q1 / (1 + log 10 * t1 * C1 / (q1 ^ 2 * b1))) _ t1 :=
    (((hasDerivAt_id' _).const_mul (log 10)).div_const q1).fun_div (((((hasDerivAt_id' _).const_mul (log 10)).mul_const C1).div_const (q1 ^ 2 * b1)).const_add 1) hne
  rw [hder.deriv]
  field_simp
  ring

/-- The local scaling exponent of the pH response with respect to buffer capacity, at fixed thermal energy and double-layer capacitance, is one minus the fraction of the Nernst slope. -/
theorem ph_response_buffer_capacity_exponent (C1 q1 t1 b1 af sf : ℝ) (hC1 : 0 < C1) (hq1 : 0 < q1) (ht1 : 0 < t1) (hb1 : 0 < b1)
    (hne : 1 + log 10 * t1 * C1 / (q1 ^ 2 * b1) ≠ 0) (hne1 : sf ≠ 0)
    (eaf : af = 1 / (1 + log 10 * t1 * C1 / (q1 ^ 2 * b1)))
    (esf : sf = log 10 * t1 / q1 / (1 + log 10 * t1 * C1 / (q1 ^ 2 * b1))) :
    b1 * deriv (fun b1 ↦ log 10 * t1 / q1 / (1 + log 10 * t1 * C1 / (q1 ^ 2 * b1))) b1 / sf = 1 - af := by
  subst esf eaf
  have hder : HasDerivAt (fun b1 ↦ log 10 * t1 / q1 / (1 + log 10 * t1 * C1 / (q1 ^ 2 * b1))) _ b1 :=
    (hasDerivAt_const _ (log 10 * t1 / q1)).fun_div (((hasDerivAt_const _ (log 10 * t1 * C1)).fun_div ((hasDerivAt_id' _).const_mul (q1 ^ 2)) (by positivity)).const_add 1) hne
  rw [hder.deriv]
  field_simp
  ring

/-- The local scaling exponent of the pH response with respect to double-layer capacitance, at fixed thermal energy and buffer capacity, is the fraction of the Nernst slope minus one. -/
theorem ph_response_capacitance_exponent (C1 q1 t1 b1 af sf : ℝ) (hC1 : 0 < C1) (hq1 : 0 < q1) (ht1 : 0 < t1) (hb1 : 0 < b1)
    (hne : 1 + log 10 * t1 * C1 / (q1 ^ 2 * b1) ≠ 0) (hne1 : sf ≠ 0)
    (eaf : af = 1 / (1 + log 10 * t1 * C1 / (q1 ^ 2 * b1)))
    (esf : sf = log 10 * t1 / q1 / (1 + log 10 * t1 * C1 / (q1 ^ 2 * b1))) :
    C1 * deriv (fun C1 ↦ log 10 * t1 / q1 / (1 + log 10 * t1 * C1 / (q1 ^ 2 * b1))) C1 / sf = af - 1 := by
  subst esf eaf
  have hder : HasDerivAt (fun C1 ↦ log 10 * t1 / q1 / (1 + log 10 * t1 * C1 / (q1 ^ 2 * b1))) _ C1 :=
    (hasDerivAt_const _ (log 10 * t1 / q1)).fun_div ((((hasDerivAt_id' _).const_mul (log 10 * t1)).div_const (q1 ^ 2 * b1)).const_add 1) hne
  rw [hder.deriv]
  field_simp
  ring

/-- The derivative of the Poisson–Boltzmann term 2qn sinh(qφ/kT)/ε with respect to the potential φ, taken at φ = 0, is 2q²n/(εkT), the square of the inverse screening length. -/
theorem poisson_boltzmann_deriv_at_zero_potential (e1 q1 n1 t1 : ℝ) (he1 : 0 < e1) (hq1 : 0 < q1) (hn1 : 0 < n1) (ht1 : 0 < t1) :
    deriv (fun f ↦ 2 * q1 * n1 * sinh (q1 * f / t1) / e1) 0 = 2 * q1 ^ 2 * n1 / (e1 * t1) := by
  have hder : HasDerivAt (fun f ↦ 2 * q1 * n1 * sinh (q1 * f / t1) / e1) _ 0 :=
    ((((hasDerivAt_id' _).const_mul q1).div_const t1).sinh.const_mul (2 * q1 * n1)).div_const e1
  rw [hder.deriv]
  simp
  ring

/-- For the Stern and diffuse layers of a sphere in series, the derivative of the total capacitance per area with respect to the inverse screening length, taken where the latter is zero, is ε(C_S/(C_S + ε/a))². Here C_S is the Stern capacitance per area, ε the permittivity and a the particle radius. -/
theorem stern_diffuse_capacitance_deriv_at_zero_screening (a1 e1 C1 : ℝ) (ha1 : 0 < a1) (he1 : 0 < e1) (hC1 : 0 < C1)
    (hne : C1 + e1 * (0 + 1 / a1) ≠ 0) :
    deriv (fun k1 ↦ C1 * e1 * (k1 + 1 / a1) / (C1 + e1 * (k1 + 1 / a1))) 0 = e1 * (C1 / (C1 + e1 / a1)) ^ 2 := by
  have hder : HasDerivAt (fun k1 ↦ C1 * e1 * (k1 + 1 / a1) / (C1 + e1 * (k1 + 1 / a1))) _ 0 :=
    (((hasDerivAt_id' _).add_const (1 / a1)).const_mul (C1 * e1)).fun_div ((((hasDerivAt_id' _).add_const (1 / a1)).const_mul e1).const_add C1) (by positivity)
  rw [hder.deriv]
  field_simp
  ring

/-- The derivative of the pH response with respect to double-layer capacitance is minus the square of the response, divided by the product of elementary charge and buffer capacity. -/
theorem ph_response_deriv_capacitance (C1 q1 t1 b1 sf : ℝ) (hC1 : 0 < C1) (hq1 : 0 < q1) (ht1 : 0 < t1) (hb1 : 0 < b1)
    (hne : 1 + log 10 * t1 * C1 / (q1 ^ 2 * b1) ≠ 0)
    (esf : sf = log 10 * t1 / q1 / (1 + log 10 * t1 * C1 / (q1 ^ 2 * b1))) :
    deriv (fun C1 ↦ log 10 * t1 / q1 / (1 + log 10 * t1 * C1 / (q1 ^ 2 * b1))) C1 = (-sf ^ 2) / (q1 * b1) := by
  subst esf
  have hder : HasDerivAt (fun C1 ↦ log 10 * t1 / q1 / (1 + log 10 * t1 * C1 / (q1 ^ 2 * b1))) _ C1 :=
    (hasDerivAt_const _ (log 10 * t1 / q1)).fun_div ((((hasDerivAt_id' _).const_mul (log 10 * t1)).div_const (q1 ^ 2 * b1)).const_add 1) hne
  rw [hder.deriv]
  field_simp
  ring

end SubNernstianPhResponseOfAn
